import Mathlib

/-!
# Path length and projected range of a heavy ion under power-law nuclear scattering

An ion (mass M₁, energy E) stops in an amorphous target (atomic mass M₂) solely through independent, elastic, non-relativistic collisions with free atoms at rest; mu = M₂/M₁ < 1. A collision removes the fraction x of the ion's energy, at most γ = 4·mu/(1+mu)². The cross-section is proportional to E^(−2m)·x^(−1−m) dx, with exponent 0<m<1. The laboratory deflection θ obeys cos θ = (1−(1+mu)x/2)/√(1−x).

Mean path length divided by mean projected range equals 1+J/I, with the energy-loss integral I = ∫x^(−1−m)[1−(1−x)^(2m)]dx and the deflection integral J = ∫x^(−1−m)(1−x)^(2m)(1−cos θ)dx, both from 0 to γ. For small mu, the integrands are expanded at fixed x/γ and integrated term by term. For m = 1/2, the acute angle phi is introduced by x = sin²(phi). The theorems are algebra and calculus steps of this calculation.
-/

open Real

namespace PathLengthAndProjectedRangeOf

/-- In a collision with fractional energy loss x, sin²θ = 1 − cos²θ equals mu·x·(1 − x/γ)/(1 − x). -/
theorem sin_sq_deflection_eq (mu x : ℝ) (hmu : 0 < mu) (hx : 0 < x) (hne : 1 - x ≠ 0) :
    1 - (1 - (1 + mu) * x / 2) ^ 2 / (1 - x) = mu * x * (1 - x * (1 + mu) ^ 2 / (4 * mu)) / (1 - x) := by
  field_simp
  ring

/-- At the maximum fractional energy loss x = γ, the numerator 1 − (1 + mu)x/2 of cos θ equals (1 − mu)/(1 + mu). -/
theorem cos_deflection_numerator_at_max_transfer (mu : ℝ) (hmu : 0 < mu) :
    1 - (1 + mu) * (4 * mu / (1 + mu) ^ 2) / 2 = (1 - mu) / (1 + mu) := by
  field_simp
  ring

/-- The derivative of 1 − cos θ with respect to the fractional energy loss x is mu/2 at x = 0. -/
theorem deriv_one_sub_cos_deflection_at_zero_loss (mu : ℝ) (hmu : 0 < mu) (hne : √(1 - 0) ≠ 0) :
    deriv (fun x ↦ 1 - (1 - (1 + mu) * x / 2) / √(1 - x)) 0 = mu / 2 := by
  have hder : HasDerivAt (fun x ↦ 1 - (1 - (1 + mu) * x / 2) / √(1 - x)) _ 0 :=
    (((((hasDerivAt_id' _).const_mul (1 + mu)).div_const 2).const_sub 1).fun_div (((hasDerivAt_id' _).const_sub 1).sqrt (by positivity)) (by positivity)).const_sub 1
  rw [hder.deriv]
  ring

/-- The expression for γ^m·I through order mu² factors into the leading term 8m·mu/(1 − m) times 1 − 2·mu + 2·mu·(1 − 2m)(1 − m)/(2 − m). -/
theorem energy_loss_integral_expansion_factored (mu m : ℝ) (hmu : 0 < mu) (hm : 0 < m) (hne : 1 - m ≠ 0) (hne1 : 2 - m ≠ 0) :
    8 * m * mu * ((1 - 2 * mu) / (1 - m) + 2 * mu * (1 - 2 * m) / (2 - m)) = 8 * m * mu / (1 - m) * (1 - 2 * mu + 2 * mu * (1 - 2 * m) * (1 - m) / (2 - m)) := by
  field_simp

/-- The expression for γ^m·J through order mu³ factors into the leading term 2·mu²/((1 − m)(2 − m)) times 1 − 2·mu + 4·mu·(1 − 2m)(1 − m)/(3 − m). -/
theorem deflection_integral_expansion_factored (mu m : ℝ) (hmu : 0 < mu) (hm : 0 < m) (hne : (1 - m) * (2 - m) ≠ 0)
    (hne1 : (2 - m) * (3 - m) ≠ 0) (hne2 : 3 - m ≠ 0) :
    2 * mu ^ 2 * ((1 - 2 * mu) / ((1 - m) * (2 - m)) + 4 * mu * (1 - 2 * m) / ((2 - m) * (3 - m))) = 2 * mu ^ 2 / ((1 - m) * (2 - m)) * (1 - 2 * mu + 4 * mu * (1 - 2 * m) * (1 - m) / (3 - m)) := by
  grind

/-- The leading small-mu term of γ^m·J divided by that of γ^m·I equals mu/(4m(2 − m)). -/
theorem deflection_to_energy_loss_leading_term_ratio (mu m : ℝ) (hmu : 0 < mu) (hm : 0 < m) (hne : 8 * m * mu / (1 - m) ≠ 0)
    (hne1 : (1 - m) * (2 - m) ≠ 0) (hne2 : 1 - m ≠ 0) (hne3 : 4 * m * (2 - m) ≠ 0) :
    2 * mu ^ 2 / ((1 - m) * (2 - m)) / (8 * m * mu / (1 - m)) = mu / (4 * m * (2 - m)) := by
  field_simp
  ring

/-- For m = 1/2, the integrand of I + J, written with x = sin²(phi) and multiplied by dx/dphi = 2·sin(phi)·cos(phi), equals 2·cos(phi)·(1 − cos(phi))/sin²(phi) + (1 + mu)·cos²(phi). -/
theorem projected_range_integrand_at_m_half_in_phi (mu phi : ℝ) (hmu : 0 < mu) (hphi : 0 < phi) (hne : (sin phi) ^ 3 ≠ 0)
    (hne1 : (sin phi) ^ 2 ≠ 0) :
    2 * sin phi * cos phi / (sin phi) ^ 3 * (1 - (1 - (1 + mu) * (sin phi) ^ 2 / 2) * cos phi) = 2 * cos phi * (1 - cos phi) / (sin phi) ^ 2 + (1 + mu) * (cos phi) ^ 2 := by
  grind

end PathLengthAndProjectedRangeOf
